import Mathlib

/-!
# Kane band: density of states, thermal shift and Einstein ratio

Electrons occupy a rigid conduction band of a narrow-gap semiconductor such as n-type PbTe. In the two-band Kane model, the density of states at energy En above the conduction-band edge is proportional to √(En (1 + p En)) (1 + 2 p En), where p is the reciprocal of the band gap.

The electron gas is degenerate. At fixed electron concentration, the leading thermal shift of the chemical potential from the Fermi energy (its zero-temperature value) is −(π²/6)(k_B T)² times the logarithmic energy derivative of the density of states at the Fermi energy. The symbol x is the Fermi energy divided by the band gap. In the theorem on the Einstein ratio eD/b, En is the Fermi energy; e is the elementary charge, D the diffusion coefficient and b the mobility.
-/

open Real

namespace KaneBandDensityOfStatesThermal

/-- The logarithmic derivative of the Kane density of states with respect to the energy En is (1 + 2 p En) / (2 En (1 + p En)) + 2 p / (1 + 2 p En). -/
theorem kane_dos_log_derivative (En p : ℝ) (hEn : 0 < En) (hp : 0 < p) :
    deriv (fun En ↦ √(En * (1 + p * En)) * (1 + 2 * p * En)) En / (√(En * (1 + p * En)) * (1 + 2 * p * En)) = (1 + 2 * p * En) / (2 * En * (1 + p * En)) + 2 * p / (1 + 2 * p * En) := by
  have hder : HasDerivAt (fun En ↦ √(En * (1 + p * En)) * (1 + 2 * p * En)) _ En :=
    (((hasDerivAt_id' _).fun_mul (((hasDerivAt_id' _).const_mul p).const_add 1)).sqrt (by positivity)).fun_mul (((hasDerivAt_id' _).const_mul (2 * p)).const_add 1)
  rw [hder.deriv]
  field_simp
  rw [Real.sq_sqrt (by positivity)]
  ring

/-- Two forms of the Fermi energy times the logarithmic derivative of the density of states there are equal. The second form is 2 − 1/(2 (1 + x)) − 1/(1 + 2 x). -/
theorem thermal_shift_factor_eq (x : ℝ) (hx : 0 < x) :
    (1 + 2 * x) / (2 * (1 + x)) + 2 * x / (1 + 2 * x) = 2 - 1 / (2 * (1 + x)) - 1 / (1 + 2 * x) := by
  field_simp
  ring

/-- Two forms of the leading low-temperature expression for eD/b are equal. The second form is one third of the Fermi energy times 1 + 1/(1 + 2 p En). -/
theorem leading_einstein_ratio_eq (En p : ℝ) (hEn : 0 < En) (hp : 0 < p) :
    2 * En * (1 + p * En) / (3 * (1 + 2 * p * En)) = En / 3 * (1 + 1 / (1 + 2 * p * En)) := by
  field_simp
  ring

end KaneBandDensityOfStatesThermal
